import Mathlib

/-!
# Desorption of an inhibitor layer: largest attempt energy and temperature limit

Inhibitor molecules desorb from a surface at constant temperature T, with desorption energy E and prefactor ν, the same for all molecules, and without readsorption. Each molecule makes escape attempts as a Poisson process of rate ν. The attempt energies, in units of k_B·T, are independent and exponentially distributed with density e^(−x). In the first theorem, m is the mean number of attempts in the exposure-free time, and y is an energy in units of k_B·T. The probability that no attempt exceeds y is then exp(−m·e^(−y)).

The lost fraction may be at most f, with 0 < f < 1. In the second theorem, w is the exposure-free time, q = −ln(1 − f)/ν, and b = E/k_B. For w > q, the highest permitted temperature is b/ln(w/q).
-/

open Real

namespace DesorptionOfAnInhibitorLayerLargest

/-- The derivative with respect to y of the probability exp(−m·e^(−y)) that no attempt energy exceeds y is m·e^(−y) times this probability. -/
theorem deriv_prob_largest_attempt_energy_le (y m : ℝ) (hy : 0 < y) (hm : 0 < m) :
    deriv (fun y ↦ exp ((-m) * exp (-y))) y = m * exp (-y) * exp ((-m) * exp (-y)) := by
  have hder : HasDerivAt (fun y ↦ exp ((-m) * exp (-y))) _ y :=
    ((hasDerivAt_id' _).fun_neg.exp.const_mul (-m)).exp
  rw [hder.deriv]
  ring

/-- The exposure-free time w multiplied by the derivative of the temperature limit b/ln(w/q) with respect to w equals −b/(ln(w/q))². -/
theorem time_mul_deriv_temperature_limit (w q b : ℝ) (hw : 0 < w) (hq : 0 < q) (hb : 0 < b) (hne : log (w / q) ≠ 0)
    (hne1 : (log (w / q)) ^ 2 ≠ 0) :
    w * deriv (fun w ↦ b / log (w / q)) w = (-b) / (log (w / q)) ^ 2 := by
  have hder : HasDerivAt (fun w ↦ b / log (w / q)) _ w :=
    (hasDerivAt_const _ b).fun_div (((hasDerivAt_id' _).div_const q).log (by positivity)) hne
  rw [hder.deriv]
  field_simp
  ring

end DesorptionOfAnInhibitorLayerLargest
